import Mathlib

/-!
# Vacancy content and volume of a hexagonal crystal block

A rectangular block of a hexagonal crystal of one element holds a fixed number of atoms and is free of defects in a reference state. Xs, Ys and Zs are its edge lengths, each divided by its reference value, with Zs along the c axis. al and cl are the lattice parameters a and c, each divided by its reference value. The ratio of atoms to lattice sites is al²·cl/(Xs·Ys·Zs), and 1 minus this ratio is the defect difference: vacancies minus interstitial atoms, per lattice site.

For vacancies alone, xs is their number per lattice site. The relaxation strain is la·xs in the basal plane and lc·xs along the c axis, with la and lc taken as positive. At fixed temperature, the block's volume relative to the defect-free block is (1 + la·xs)²·(1 + lc·xs)/(1 − xs).
-/

open Real

namespace VacancyContentAndVolumeOfA

/-- The derivative of the defect difference with respect to the relative edge length Xs is the ratio of atoms to lattice sites, divided by Xs. -/
theorem deriv_defect_difference_wrt_edge_length (al cl Xs Ys Zs : ℝ) (hal : 0 < al) (hcl : 0 < cl) (hXs : 0 < Xs) (hYs : 0 < Ys)
    (hZs : 0 < Zs) :
    deriv (fun Xs ↦ 1 - al ^ 2 * cl / (Xs * Ys * Zs)) Xs = 1 / Xs * (al ^ 2 * cl / (Xs * Ys * Zs)) := by
  have hder : HasDerivAt (fun Xs ↦ 1 - al ^ 2 * cl / (Xs * Ys * Zs)) _ Xs :=
    ((hasDerivAt_const _ (al ^ 2 * cl)).fun_div (((hasDerivAt_id' _).mul_const Ys).mul_const Zs) (by positivity)).const_sub 1
  rw [hder.deriv]
  field_simp
  ring

/-- The derivative of the defect difference with respect to the relative lattice parameter al is −2 times the ratio of atoms to lattice sites, divided by al. -/
theorem deriv_defect_difference_wrt_basal_lattice_parameter (al cl Xs Ys Zs : ℝ) (hal : 0 < al) (hcl : 0 < cl) (hXs : 0 < Xs) (hYs : 0 < Ys)
    (hZs : 0 < Zs) :
    deriv (fun al ↦ 1 - al ^ 2 * cl / (Xs * Ys * Zs)) al = (-2) / al * (al ^ 2 * cl / (Xs * Ys * Zs)) := by
  have hder : HasDerivAt (fun al ↦ 1 - al ^ 2 * cl / (Xs * Ys * Zs)) _ al :=
    ((((hasDerivAt_id' _).fun_pow 2).mul_const cl).div_const (Xs * Ys * Zs)).const_sub 1
  rw [hder.deriv]
  field_simp
  ring

/-- The derivative of the block's relative volume with respect to the vacancy fraction, taken at zero vacancy fraction, is 1 + 2·la + lc. -/
theorem deriv_relative_volume_at_zero_vacancy_fraction (la lc : ℝ) (hla : 0 < la) (hlc : 0 < lc) :
    deriv (fun xs ↦ (1 + la * xs) ^ 2 * (1 + lc * xs) / (1 - xs)) 0 = 1 + 2 * la + lc := by
  have hder : HasDerivAt (fun xs ↦ (1 + la * xs) ^ 2 * (1 + lc * xs) / (1 - xs)) _ 0 :=
    (((((hasDerivAt_id' _).const_mul la).const_add 1).fun_pow 2).fun_mul (((hasDerivAt_id' _).const_mul lc).const_add 1)).fun_div ((hasDerivAt_id' _).const_sub 1) (by positivity)
  rw [hder.deriv]
  ring

end VacancyContentAndVolumeOfA
